import Mathlib

/-!
# Reactant starvation between wafers in zero-order deposition

Coaxial wafers of radius R stand in a hot-wall reactor, with a free gap d between facing surfaces. A dilute reactant diffuses radially into the gap with constant diffusion coefficient D. Its concentration is uniform across the gap and has the fixed value ce at the wafer edge. The state is steady, and each face consumes reactant at the constant flux w (molecules per unit area and time) wherever reactant is present. The starvation number is Λ = w·R²/(2·D·d·ce). For Λ > 1 a central disc of radius p stays bare, surrounded by a coated ring. The bare fraction of a face is y = p²/R², and it satisfies 1/Λ = 1 − y + y·ln y.
-/

open Real

namespace ReactantStarvationBetweenWafersInZero

/-- The concentration profile for full coverage, ce − w·(R² − r²)/(2·D·d), takes the value ce·(1 − Λ) on the wafer axis, r = 0. -/
theorem full_coverage_concentration_on_axis (R w D d ce : ℝ) (hR : 0 < R) (hw : 0 < w) (hD : 0 < D) (hd : 0 < d) (hce : 0 < ce) :
    ce - w * (R ^ 2 - 0 ^ 2) / (2 * D * d) = ce * (1 - w * R ^ 2 / (2 * D * d * ce)) := by
  field_simp
  ring

/-- The concentration profile of the coated ring, w/(2·D·d)·(r² − p² − 2·p²·ln(r/p)), is zero at the rim of the bare core, r = p. -/
theorem ring_concentration_zero_at_core_rim (p w D d : ℝ) (hp : 0 < p) (hw : 0 < w) (hD : 0 < D) (hd : 0 < d) :
    w / (2 * D * d) * (p ^ 2 - p ^ 2 - 2 * p ^ 2 * log (p / p)) = 0 := by
  norm_num

/-- The expression 1 − y + y·ln y for the inverse starvation number has the derivative ln y with respect to the bare fraction y. -/
theorem deriv_inverse_starvation_number_wrt_bare_fraction (y : ℝ) (hy : 0 < y) :
    deriv (fun y ↦ 1 - y + y * log y) y = log y := by
  have hder : HasDerivAt (fun y ↦ 1 - y + y * log y) _ y :=
    ((hasDerivAt_id' _).const_sub 1).fun_add ((hasDerivAt_id' _).fun_mul ((hasDerivAt_id' _).log (by positivity)))
  rw [hder.deriv]
  field_simp
  ring

end ReactantStarvationBetweenWafersInZero
